import Mathlib

/-!
# Apparent association constants from mean molecule counts in a closed box

An ideal mixture in a closed box of volume V at fixed temperature associates by A + B ⇌ AB or 2A ⇌ A₂. K is the bulk equilibrium constant in number densities, a volume. The apparent constant K_app, formed from mean counts, is V⟨N_AB⟩/(⟨N_A⟩⟨N_B⟩) or V⟨N_A₂⟩/⟨N_A⟩². For 2A ⇌ A₂, Nt is the total number of A units, free or bound; for A + B ⇌ AB, it is the total number of each kind. ff is the bulk fraction of A units that are free; m counts free A and n dimers. Taken as given are the bound probabilities of one pair; the Gaussian approximation for large Nt at fixed density, with ⟨m⟩ = ff·Nt; and K_app/K − 1 = (Var m − ⟨m⟩)/⟨m⟩² for identical partners, Var m/⟨m⟩² for distinct ones. The theorems prove the algebra that follows.
-/

open Real

namespace ApparentAssociationConstantsFromMeanMolecule

/-- For one A and one B, bound with probability P = K/(K + V), the apparent constant V·P/(1 − P)² equals K(1 + K/V). -/
theorem apparent_constant_of_one_distinct_pair (K V : ℝ) (hK : 0 < K) (hV : 0 < V) (hne : (1 - K / (K + V)) ^ 2 ≠ 0) :
    V * (K / (K + V)) / (1 - K / (K + V)) ^ 2 = K * (1 + K / V) := by
  grind

/-- For two identical A, bound with probability P = 2K/(2K + V), the apparent constant V·P/(2(1 − P))² equals K(1/2 + K/V). -/
theorem apparent_constant_of_one_identical_pair (K V : ℝ) (hK : 0 < K) (hV : 0 < V) (hne : (2 * (1 - 2 * K / (2 * K + V))) ^ 2 ≠ 0) :
    V * (2 * K / (2 * K + V)) / (2 * (1 - 2 * K / (2 * K + V))) ^ 2 = K * (1 / 2 + K / V) := by
  grind

/-- For 2A ⇌ A₂, the Gaussian expression 4/(4/m + 1/n) for the variance of the monomer count, taken at m = ff·Nt and n = (1 − ff)·Nt/2, equals 2·Nt·ff·(1 − ff)/(2 − ff). -/
theorem gaussian_monomer_variance_identical_partners (Nt ff : ℝ) (hNt : 0 < Nt) (hff : 0 < ff) (hne : 4 / (ff * Nt) + 2 / ((1 - ff) * Nt) ≠ 0)
    (hne1 : (1 - ff) * Nt ≠ 0) (hne2 : 2 - ff ≠ 0) :
    4 / (4 / (ff * Nt) + 2 / ((1 - ff) * Nt)) = 2 * Nt * ff * (1 - ff) / (2 - ff) := by
  grind

/-- For 2A ⇌ A₂, inserting the Gaussian variance and the mean ff·Nt into (Var m − ⟨m⟩)/⟨m⟩², the relative deviation of K_app from K, gives −1/((2 − ff)·Nt). -/
theorem leading_size_correction_identical_partners (Nt ff : ℝ) (hNt : 0 < Nt) (hff : 0 < ff) (hne : 2 - ff ≠ 0) (hne1 : (2 - ff) * Nt ≠ 0) :
    (2 * Nt * ff * (1 - ff) / (2 - ff) - ff * Nt) / (ff * Nt) ^ 2 = (-1) / ((2 - ff) * Nt) := by
  field_simp
  ring

/-- For A + B ⇌ AB, the Gaussian expression 1/(2/m + 1/n) for the variance of the number of free A, taken at m = ff·Nt and n = (1 − ff)·Nt, equals Nt·ff·(1 − ff)/(2 − ff). -/
theorem gaussian_monomer_variance_distinct_partners (Nt ff : ℝ) (hNt : 0 < Nt) (hff : 0 < ff) (hne : 2 / (ff * Nt) + 1 / ((1 - ff) * Nt) ≠ 0)
    (hne1 : (1 - ff) * Nt ≠ 0) (hne2 : 2 - ff ≠ 0) :
    1 / (2 / (ff * Nt) + 1 / ((1 - ff) * Nt)) = Nt * ff * (1 - ff) / (2 - ff) := by
  grind

/-- For A + B ⇌ AB, inserting the Gaussian variance and the mean ff·Nt into Var m/⟨m⟩², the relative deviation of K_app from K, gives (1 − ff)/(ff·(2 − ff)·Nt). -/
theorem leading_size_correction_distinct_partners (Nt ff : ℝ) (hNt : 0 < Nt) (hff : 0 < ff) (hne : 2 - ff ≠ 0)
    (hne1 : ff * (2 - ff) * Nt ≠ 0) :
    Nt * ff * (1 - ff) / (2 - ff) / (ff * Nt) ^ 2 = (1 - ff) / (ff * (2 - ff) * Nt) := by
  field_simp

end ApparentAssociationConstantsFromMeanMolecule
